import Mathlib

/-!
# Polarisation factor for powder diffraction behind a monochromator

X-rays reflected by a monochromator are diffracted by a powder at scattering angle 2θ. For single Thomson scattering the polarisation factor is P = f_s + (1−f_s)x, where x = cos²2θ and f_s is the beam fraction polarised normal to the powder's scattering plane. Relative to the monochromator's scattering plane (s normal, p in-plane), ff is the source's s-polarised fraction, aa the integrated reflectivity ratio p/s, and kk = aa(1−ff)/ff the reflected intensity ratio p/s. With the two planes parallel, f_s = 1/(1+kk), giving P∥; with them perpendicular, f_s = kk/(1+kk), giving P⊥. A ring's intensity ratio between these geometries is taken as P∥/P⊥ times a constant detector efficiency ratio. Finally, u = (1−kk)/(1+kk) is the reflected beam's signed degree of polarisation, tt = (1−x)/(1+x) is an angular variable, and log is the natural logarithm.
-/

open Real

namespace PolarisationFactorForPowderDiffractionBehind

/-- Averaging the scattering factors 1 and x with the reflected s and p weights ff and aa(1−ff) gives (1+kk·x)/(1+kk), where kk stands for aa(1−ff)/ff. -/
theorem parallel_factor_from_source_fraction_and_reflectivity (x ff aa : ℝ) (hx : 0 < x) (hff : 0 < ff) (haa : 0 < aa) (hne : ff + aa * (1 - ff) ≠ 0)
    (hne1 : 1 + aa * (1 - ff) / ff ≠ 0) :
    (ff + aa * (1 - ff) * x) / (ff + aa * (1 - ff)) = (1 + aa * (1 - ff) / ff * x) / (1 + aa * (1 - ff) / ff) := by
  field_simp

/-- With f_s = 1/(1+kk), as for parallel scattering planes, the polarisation factor is P∥ = (1+kk·x)/(1+kk). -/
theorem polarisation_factor_parallel_planes (x kk : ℝ) (hx : 0 < x) (hkk : 0 < kk) :
    1 / (1 + kk) + (1 - 1 / (1 + kk)) * x = (1 + kk * x) / (1 + kk) := by
  field_simp
  ring

/-- With f_s = kk/(1+kk), as for perpendicular scattering planes, the polarisation factor is P⊥ = (kk+x)/(1+kk). -/
theorem polarisation_factor_perpendicular_planes (x kk : ℝ) (hx : 0 < x) (hkk : 0 < kk) :
    kk / (1 + kk) + (1 - kk / (1 + kk)) * x = (kk + x) / (1 + kk) := by
  field_simp
  ring

/-- The ratio P∥/P⊥ = (1+kk·x)/(kk+x) equals (1+u·tt)/(1−u·tt), with u and tt written out in terms of kk and x. -/
theorem factor_ratio_in_terms_of_polarisation_degree (x kk : ℝ) (hx : 0 < x) (hkk : 0 < kk)
    (hne : 1 - (1 - kk) / (1 + kk) * ((1 - x) / (1 + x)) ≠ 0) :
    (1 + (1 - kk) / (1 + kk) * ((1 - x) / (1 + x))) / (1 - (1 - kk) / (1 + kk) * ((1 - x) / (1 + x))) = (1 + kk * x) / (kk + x) := by
  grind

/-- For positive u and tt with u·tt ≠ 1, the derivative of log(P∥/P⊥) = log((1+u·tt)/(1−u·tt)) with respect to u is 2tt/(1−u²tt²). -/
theorem deriv_log_factor_ratio_wrt_polarisation_degree (u tt : ℝ) (hu : 0 < u) (htt : 0 < tt) (hne : 1 - u * tt ≠ 0)
    (hne1 : 1 - u ^ 2 * tt ^ 2 ≠ 0) :
    deriv (fun u ↦ log ((1 + u * tt) / (1 - u * tt))) u = 2 * tt / (1 - u ^ 2 * tt ^ 2) := by
  have hder : HasDerivAt (fun u ↦ log ((1 + u * tt) / (1 - u * tt))) _ u :=
    ((((hasDerivAt_id' _).mul_const tt).const_add 1).fun_div (((hasDerivAt_id' _).mul_const tt).const_sub 1) hne).log (by positivity)
  rw [hder.deriv]
  grind

/-- For positive u, the derivative of the reflected intensity ratio kk = (1−u)/(1+u) with respect to u is −2/(1+u)². -/
theorem deriv_component_ratio_wrt_polarisation_degree (u : ℝ) (hu : 0 < u) :
    deriv (fun u ↦ (1 - u) / (1 + u)) u = (-2) / (1 + u) ^ 2 := by
  have hder : HasDerivAt (fun u ↦ (1 - u) / (1 + u)) _ u :=
    ((hasDerivAt_id' _).const_sub 1).fun_div ((hasDerivAt_id' _).const_add 1) (by positivity)
  rw [hder.deriv]
  ring

/-- For any positive reflectivity ratio aa and any given positive kk, the source fraction ff = aa/(aa+kk) makes the reflected intensity ratio aa(1−ff)/ff equal to kk. -/
theorem source_fraction_reproduces_component_ratio_for_any_reflectivity (kk aa : ℝ) (hkk : 0 < kk) (haa : 0 < aa) :
    aa * (1 - aa / (aa + kk)) / (aa / (aa + kk)) = kk := by
  field_simp
  ring

/-- At fixed kk, the logarithmic derivative of the inferred reflectivity ratio aa = kk·ff/(1−ff) with respect to the source fraction ff is 1/(ff(1−ff)). -/
theorem deriv_log_reflectivity_ratio_wrt_source_fraction (ff kk : ℝ) (hff : 0 < ff) (hkk : 0 < kk) (hne : 1 - ff ≠ 0) (hne1 : ff * (1 - ff) ≠ 0) :
    deriv (fun ff ↦ log (kk * ff / (1 - ff))) ff = 1 / (ff * (1 - ff)) := by
  have hder : HasDerivAt (fun ff ↦ log (kk * ff / (1 - ff))) _ ff :=
    (((hasDerivAt_id' _).const_mul kk).fun_div ((hasDerivAt_id' _).const_sub 1) hne).log (by positivity)
  rw [hder.deriv]
  field_simp
  ring

/-- The factor P∥ = (1+kk·x)/(1+kk) equals the unpolarised factor (1+x)/2 times 1+u·tt, with u and tt written out in terms of kk and x. -/
theorem parallel_factor_as_corrected_unpolarised_factor (x kk : ℝ) (hx : 0 < x) (hkk : 0 < kk) :
    (1 + x) * (1 + (1 - kk) / (1 + kk) * ((1 - x) / (1 + x))) / 2 = (1 + kk * x) / (1 + kk) := by
  field_simp
  ring

/-- For positive x, u and tt, the logarithmic derivative of P∥ = (1+x)(1+u·tt)/2 with respect to u at fixed scattering angle is tt/(1+u·tt). -/
theorem deriv_log_parallel_factor_wrt_polarisation_degree (x u tt : ℝ) (hx : 0 < x) (hu : 0 < u) (htt : 0 < tt) :
    deriv (fun u ↦ log ((1 + x) * (1 + u * tt) / 2)) u = tt / (1 + u * tt) := by
  have hder : HasDerivAt (fun u ↦ log ((1 + x) * (1 + u * tt) / 2)) _ u :=
    (((((hasDerivAt_id' _).mul_const tt).const_add 1).const_mul (1 + x)).div_const 2).log (by positivity)
  rw [hder.deriv]
  field_simp

/-- For positive u and tt, the relative sensitivity tt/(1+u·tt) of P∥ to u has the positive derivative 1/(1+u·tt)² with respect to tt. -/
theorem deriv_relative_sensitivity_wrt_angular_variable (u tt : ℝ) (hu : 0 < u) (htt : 0 < tt) :
    deriv (fun tt ↦ tt / (1 + u * tt)) tt = 1 / (1 + u * tt) ^ 2 := by
  have hder : HasDerivAt (fun tt ↦ tt / (1 + u * tt)) _ tt :=
    (hasDerivAt_id' _).fun_div (((hasDerivAt_id' _).const_mul u).const_add 1) (by positivity)
  rw [hder.deriv]
  ring

end PolarisationFactorForPowderDiffractionBehind
